import Mathlib

/-!
# Energy gaps and slopes in boosted molecular dynamics

In boosted dynamics, a bias ΔV that depends only on the potential energy U is added to it, so that the simulation runs on U* = U + ΔV. Two forms of the bias are considered, both applied to energies below a threshold Eth. The quadratic boost is ΔV = kb·(Eth − U)²/2, where kb is the boost strength, an inverse energy (not the Boltzmann constant). The rational boost is ΔV = (Eth − U)²/(al + Eth − U), where al is a positive tuning parameter with the dimension of energy. Ui and Uj are values of the unboosted potential energy U; in the theorem on the rational boost, Ui is also the variable of differentiation.
-/

open Real

namespace EnergyGapsAndSlopesInBoosted

/-- Under the quadratic boost, the difference between two boosted energies equals the unboosted difference Uj − Ui times the factor 1 − kb·(Eth − (Ui + Uj)/2), which contains the midpoint of the two unboosted energies. -/
theorem quadratic_boost_energy_gap (Ui Uj Eth kb : ℝ) (hUi : 0 < Ui) (hUj : 0 < Uj) (hEth : 0 < Eth) (hkb : 0 < kb) :
    Uj + kb * (Eth - Uj) ^ 2 / 2 - (Ui + kb * (Eth - Ui) ^ 2 / 2) = (Uj - Ui) * (1 - kb * (Eth - (Ui + Uj) / 2)) := by
  ring

/-- Under the rational boost, the derivative of the boosted energy with respect to the unboosted energy is al²/(al + Eth − Ui)², provided that al + Eth − Ui is not zero. -/
theorem rational_boost_energy_derivative (Ui Eth al : ℝ) (hUi : 0 < Ui) (hEth : 0 < Eth) (hal : 0 < al) (hne : al + Eth - Ui ≠ 0)
    (hne1 : (al + Eth - Ui) ^ 2 ≠ 0) :
    deriv (fun Ui ↦ Ui + (Eth - Ui) ^ 2 / (al + Eth - Ui)) Ui = al ^ 2 / (al + Eth - Ui) ^ 2 := by
  have hder : HasDerivAt (fun Ui ↦ Ui + (Eth - Ui) ^ 2 / (al + Eth - Ui)) _ Ui :=
    (hasDerivAt_id' _).fun_add ((((hasDerivAt_id' _).const_sub Eth).fun_pow 2).fun_div ((hasDerivAt_id' _).const_sub (al + Eth)) hne)
  rw [hder.deriv]
  field_simp
  ring

end EnergyGapsAndSlopesInBoosted
